import Mathlib

/-!
# Particle number deposited when coagulation competes with wall loss

A closed, uniform gas volume holds n0 equal particles per unit volume at time t = 0. They merge pairwise with coagulation coefficient K0 and stick to the walls with first-order rate coefficient b. Both coefficients are positive and independent of size and time, and there are no other sources or sinks. At total number concentration N, merging removes K0·N²/2 particles per unit volume and time, and the walls remove b·N.

With x = K0·n0/(2b), the dimensionless variable tau is x·(1 − exp(−b·t)), and Nt = n0·exp(−b·t)/(1 + tau) is the total number concentration in the gas at time t. The number deposited per unit gas volume, counting each arriving particle once whether merged or not, is n0·ln(1 + tau)/x up to time t and (2b/K0)·ln(1 + x) in the end. The theorems give derivatives of these expressions.
-/

open Real

namespace ParticleNumberDepositedWhenCoagulationCompetes

/-- For t > 0, the concentration Nt = n0·exp(−b·t)/(1 + tau), with tau depending on t, has time derivative −K0·Nt²/2 − b·Nt. It thus obeys the number balance with coagulation and wall loss. -/
theorem concentration_satisfies_number_balance (K0 b n0 t tau Nt : ℝ) (hK0 : 0 < K0) (hb : 0 < b) (hn0 : 0 < n0) (ht : 0 < t)
    (hne : 1 + tau ≠ 0) (hne1 : 1 + K0 * n0 / (2 * b) * (1 - exp ((-b) * t)) ≠ 0)
    (etau : tau = K0 * n0 / (2 * b) * (1 - exp ((-b) * t)))
    (eNt : Nt = n0 * exp ((-b) * t) / (1 + tau)) :
    deriv (fun t ↦ n0 * exp ((-b) * t) / (1 + K0 * n0 / (2 * b) * (1 - exp ((-b) * t)))) t = (-K0) * Nt ^ 2 / 2 - b * Nt := by
  subst eNt etau
  have hder : HasDerivAt (fun t ↦ n0 * exp ((-b) * t) / (1 + K0 * n0 / (2 * b) * (1 - exp ((-b) * t)))) _ t :=
    (((hasDerivAt_id' _).const_mul (-b)).exp.const_mul n0).fun_div (((((hasDerivAt_id' _).const_mul (-b)).exp.const_sub 1).const_mul (K0 * n0 / (2 * b))).const_add 1) hne1
  rw [hder.deriv]
  field_simp
  ring

/-- For t > 0, the time derivative of the deposited number n0·ln(1 + tau)/x, with x = K0·n0/(2b) and tau depending on t, equals the wall-loss rate b·Nt. -/
theorem deposited_number_grows_at_wall_loss_rate (K0 b n0 t tau Nt : ℝ) (hK0 : 0 < K0) (hb : 0 < b) (hn0 : 0 < n0) (ht : 0 < t)
    (hne : 1 + tau ≠ 0) (etau : tau = K0 * n0 / (2 * b) * (1 - exp ((-b) * t)))
    (eNt : Nt = n0 * exp ((-b) * t) / (1 + tau)) :
    deriv (fun t ↦ n0 * log (1 + K0 * n0 / (2 * b) * (1 - exp ((-b) * t))) / (K0 * n0 / (2 * b))) t = b * Nt := by
  subst eNt etau
  have hder : HasDerivAt (fun t ↦ n0 * log (1 + K0 * n0 / (2 * b) * (1 - exp ((-b) * t))) / (K0 * n0 / (2 * b))) _ t :=
    (((((((hasDerivAt_id' _).const_mul (-b)).exp.const_sub 1).const_mul (K0 * n0 / (2 * b))).const_add 1).log (by positivity)).const_mul n0).div_const (K0 * n0 / (2 * b))
  rw [hder.deriv]
  field_simp

/-- At fixed K0 and b, the derivative of the final deposited number (2b/K0)·ln(1 + K0·n0/(2b)) with respect to the initial concentration n0 is 1/(1 + K0·n0/(2b)). -/
theorem derivative_of_final_deposited_number_in_initial_concentration (K0 b n0 : ℝ) (hK0 : 0 < K0) (hb : 0 < b) (hn0 : 0 < n0) :
    deriv (fun n0 ↦ 2 * b / K0 * log (1 + K0 * n0 / (2 * b))) n0 = 1 / (1 + K0 * n0 / (2 * b)) := by
  have hder : HasDerivAt (fun n0 ↦ 2 * b / K0 * log (1 + K0 * n0 / (2 * b))) _ n0 :=
    (((((hasDerivAt_id' _).const_mul K0).div_const (2 * b)).const_add 1).log (by positivity)).const_mul (2 * b / K0)
  rw [hder.deriv]
  field_simp

end ParticleNumberDepositedWhenCoagulationCompetes
